import Mathlib

/-!
# Two algebraic steps for the singlet–triplet splitting of the Zhang–Rice singlet

In a square metal–oxygen lattice, a hole has energy 0 on the metal and Δ on oxygen. Two holes on one metal ion repel with energy U > Δ, and t is the metal–oxygen hopping amplitude. An added hole in an oxygen Wannier orbital forms the Zhang–Rice singlet with the metal hole.

Two results are taken as given. To second order in t, the singlet–triplet splitting is 8λ₀²t²[1/Δ + 1/(U−Δ)], where λ₀ is the Wannier orbital's overlap with its own cell's oxygen plaquette orbital. The term 1/(U−Δ) comes from double occupation of the metal. For an isolated cell, the splitting x to all orders solves x = 8λ₀²t²[1/(Δ+x) + 1/(U−Δ+x)].

In the theorems, D1 is Δ, D2 is U−Δ, and xx is x. All three are positive.
-/

open Real

namespace TwoAlgebraicStepsForTheSinglet

/-- The double-occupation term 1/(U − Δ) makes up the fraction D1/(D1 + D2) = Δ/U of the sum 1/Δ + 1/(U − Δ) in the second-order splitting. -/
theorem double_occupation_fraction_of_splitting (D1 D2 : ℝ) (hD1 : 0 < D1) (hD2 : 0 < D2) :
    1 / D2 / (1 / D1 + 1 / D2) = D1 / (D1 + D2) := by
  field_simp
  ring

/-- For positive Δ and x, the term 1/(Δ + x) of the isolated-cell equation exceeds its linear approximation 1/Δ − x/Δ² by exactly x²/[Δ²(Δ + x)]. -/
theorem inverse_energy_denominator_linearisation_remainder (D1 xx : ℝ) (hD1 : 0 < D1) (hxx : 0 < xx) :
    1 / (D1 + xx) - (1 / D1 - xx / D1 ^ 2) = xx ^ 2 / (D1 ^ 2 * (D1 + xx)) := by
  field_simp
  ring

end TwoAlgebraicStepsForTheSinglet
